import Mathlib

/-!
# Friction and inertia of the vapour flow in a flat chamber

Vapour flows along a flat chamber through a gap of height d, from the heated to the cooled end. The flow is steady and laminar, the vapour is Newtonian with uniform density rho and dynamic viscosity eta, and its velocity vanishes at both faces. At height z above the lower face the velocity is G·z·(d − z)/(2·eta), where G is the pressure drop per unit length, −dp/dx. The mean velocity over the gap is G·d²/(12·eta).

In the heated section, of length l1, vapour enters uniformly along the length and without momentum along the chamber. At distance x from the start of this section the mean velocity is ux = ua·x/l1, so ua is its value at the end of the section. The parabolic profile is assumed to persist, which gives the momentum flow per unit width as (6/5)·rho·ux²·d.
-/

open Real

namespace FrictionAndInertiaOfTheVapour

/-- For the parabolic velocity profile, the viscous shear stresses at the two faces add up to 12 times the viscosity times the mean velocity, divided by the gap height. -/
theorem wall_friction_eq_twelve_viscosity_mul_mean_velocity_div_gap (d eta G : ℝ) (hd : 0 < d) (heta : 0 < eta) (hG : 0 < G) :
    eta * deriv (fun z ↦ G * z * (d - z) / (2 * eta)) 0 - eta * deriv (fun z ↦ G * z * (d - z) / (2 * eta)) d = 12 * eta * (G * d ^ 2 / (12 * eta)) / d := by
  have hder1 : HasDerivAt (fun z ↦ G * z * (d - z) / (2 * eta)) _ 0 :=
    (((hasDerivAt_id' _).const_mul G).fun_mul ((hasDerivAt_id' _).const_sub d)).div_const (2 * eta)
  have hder2 : HasDerivAt (fun z ↦ G * z * (d - z) / (2 * eta)) _ d :=
    (((hasDerivAt_id' _).const_mul G).fun_mul ((hasDerivAt_id' _).const_sub d)).div_const (2 * eta)
  rw [hder1.deriv, hder2.deriv]
  field_simp
  ring

/-- In the heated section, the ratio of the momentum flow's derivative with respect to x to the wall friction 12·eta·ux/d is rho·ua·d²/(5·eta·l1), the same at every x > 0. -/
theorem inertia_friction_ratio_in_heated_section (d eta rho x ua l1 ux : ℝ) (hd : 0 < d) (heta : 0 < eta) (hrho : 0 < rho) (hx : 0 < x)
    (hua : 0 < ua) (hl1 : 0 < l1) (eux : ux = ua * x / l1) :
    deriv (fun x ↦ 6 * rho * (ua * x / l1) ^ 2 * d / 5) x / (12 * eta * ux / d) = rho * ua * d ^ 2 / (5 * eta * l1) := by
  subst eux
  have hder : HasDerivAt (fun x ↦ 6 * rho * (ua * x / l1) ^ 2 * d / 5) _ x :=
    ((((((hasDerivAt_id' _).const_mul ua).div_const l1).fun_pow 2).const_mul (6 * rho)).mul_const d).div_const 5
  rw [hder.deriv]
  grind

end FrictionAndInertiaOfTheVapour
